import Mathlib

/-!
# Tunnelling of a trapped electron from a nitride layer through an oxide into silicon

An electron trapped in a nitride at depth xx tunnels elastically through an oxide (thickness dd, −dd<z<0) into empty silicon states (silicon length Ls). Motion is one-dimensional, bands are flat, and traps are independent, initially filled delta wells. kn, ko are the amplitude decay constants in nitride and oxide; hb is ħ. The velocities wn, wo, ws are ħ·kn, ħ·ko and ħ times the silicon wave number, each divided by the layer's effective mass m. For a wave function ψ, Y = (ħ/m)ψ′/ψ is continuous at interfaces. rs = (wn−wo)/(wn+wo) is the reflection amplitude at an infinitely thick oxide. psiT, phiS are the trap and channel states in the oxide, Mel their transfer matrix element. tt is time, la = 1/(2·kn), and wfun is the escape rate times tt. The symbols w, pp, e1, y and ta are defined where they occur.
-/

open Real

namespace TunnellingOfATrappedElectronFrom

/-- With the reflection amplitude rs, the nitride-side value of Y at the interface, wn(1 − rs)/(1 + rs), equals the oxide-side value wo. -/
theorem reflection_amplitude_satisfies_interface_matching (wn wo rs : ℝ) (hwn : 0 < wn) (hwo : 0 < wo) (hne : 1 + rs ≠ 0)
    (ers : rs = (wn - wo) / (wn + wo)) :
    wn * (1 - rs) / (1 + rs) = wo := by
  subst ers
  grind

/-- The factor 1 + rs with which the tail of the trap state continues into the oxide equals 2·wn/(wn + wo). -/
theorem trap_state_amplitude_factor_in_oxide (wn wo rs : ℝ) (hwn : 0 < wn) (hwo : 0 < wo) (ers : rs = (wn - wo) / (wn + wo)) :
    1 + rs = 2 * wn / (wn + wo) := by
  subst ers
  field_simp
  ring

/-- For the trap state psiT ∝ exp(ko·z) and the channel state phiS ∝ exp(−ko·z) in the oxide, Bardeen's matrix element (hb·wo/(2·ko))·(phiS·psiT′ − psiT·phiS′), with primes denoting z-derivatives, equals hb·wo·phiS·psiT. -/
theorem bardeen_matrix_element_eq_product_of_states (wn wo ws kn ko hb xx dd Ls z phiS rs psiT Mel : ℝ) (hwn : 0 < wn) (hwo : 0 < wo)
    (hws : 0 < ws) (hkn : 0 < kn) (hko : 0 < ko) (hhb : 0 < hb) (hxx : 0 < xx) (hdd : 0 < dd)
    (hLs : 0 < Ls)
    (ephiS : phiS = √(2 / Ls) * ws / √(wo ^ 2 + ws ^ 2) * exp ((-ko) * (z + dd)))
    (ers : rs = (wn - wo) / (wn + wo))
    (epsiT : psiT = √kn * exp ((-kn) * xx) * (1 + rs) * exp (ko * z))
    (eMel : Mel = hb * wo / (2 * ko) * (phiS * deriv (fun z ↦ √kn * exp ((-kn) * xx) * (1 + (wn - wo) / (wn + wo)) * exp (ko * z)) z - psiT * deriv (fun z ↦ √(2 / Ls) * ws / √(wo ^ 2 + ws ^ 2) * exp ((-ko) * (z + dd))) z)) :
    Mel = hb * wo * phiS * psiT := by
  subst eMel epsiT ers ephiS
  have hder1 : HasDerivAt (fun z ↦ √kn * exp ((-kn) * xx) * (1 + (wn - wo) / (wn + wo)) * exp (ko * z)) _ z :=
    ((hasDerivAt_id' _).const_mul ko).exp.const_mul (√kn * exp ((-kn) * xx) * (1 + (wn - wo) / (wn + wo)))
  have hder2 : HasDerivAt (fun z ↦ √(2 / Ls) * ws / √(wo ^ 2 + ws ^ 2) * exp ((-ko) * (z + dd))) _ z :=
    (((hasDerivAt_id' _).add_const dd).const_mul (-ko)).exp.const_mul (√(2 / Ls) * ws / √(wo ^ 2 + ws ^ 2))
  rw [hder1.deriv, hder2.deriv]
  field_simp
  ring

/-- Let ta be the oxide delay, so that the escape rate is exp(−xx/la)/ta and wfun = (tt/ta)·exp(−xx/la). The time derivative of the trap occupancy exp(−wfun) is minus the escape rate times the occupancy. -/
theorem occupancy_satisfies_rate_equation (xx tt ta la wfun : ℝ) (hxx : 0 < xx) (htt : 0 < tt) (hta : 0 < ta) (hla : 0 < la)
    (ewfun : wfun = tt / ta * exp ((-xx) / la)) :
    deriv (fun tt ↦ exp (-(tt / ta * exp ((-xx) / la)))) tt = (-exp ((-xx) / la)) / ta * exp (-wfun) := by
  subst ewfun
  have hder : HasDerivAt (fun tt ↦ exp (-(tt / ta * exp ((-xx) / la)))) _ tt :=
    (((hasDerivAt_id' _).div_const ta).mul_const (exp ((-xx) / la))).fun_neg.exp
  rw [hder.deriv]
  ring

/-- With ta the oxide delay and wfun = (tt/ta)·exp(−xx/la), the derivative of the occupancy exp(−wfun) with respect to the depth xx is wfun·exp(−wfun)/la. -/
theorem occupancy_slope_in_depth (xx tt ta la wfun : ℝ) (hxx : 0 < xx) (htt : 0 < tt) (hta : 0 < ta) (hla : 0 < la)
    (ewfun : wfun = tt / ta * exp ((-xx) / la)) :
    deriv (fun xx ↦ exp (-(tt / ta * exp ((-xx) / la)))) xx = wfun * exp (-wfun) / la := by
  subst ewfun
  have hder : HasDerivAt (fun xx ↦ exp (-(tt / ta * exp ((-xx) / la)))) _ xx :=
    (((hasDerivAt_id' _).fun_neg.div_const la).exp.const_mul (tt / ta)).fun_neg.exp
  rw [hder.deriv]
  ring

/-- Let w, taken real and positive here, be the ratio of the reflected to the main term on the oxide side of the nitride interface. With the reflection amplitude r = (rs + w)/(1 + rs·w) in the nitride, the nitride-side value of Y, wn(1 − r)/(1 + r), equals the oxide-side value wo(1 − w)/(1 + w). -/
theorem finite_oxide_reflection_satisfies_interface_matching (wn wo w rs : ℝ) (hwn : 0 < wn) (hwo : 0 < wo) (hw : 0 < w)
    (hne : 1 + (rs + w) / (1 + rs * w) ≠ 0) (hne1 : 1 + rs * w ≠ 0)
    (ers : rs = (wn - wo) / (wn + wo)) :
    wn * (1 - (rs + w) / (1 + rs * w)) / (1 + (rs + w) / (1 + rs * w)) = wo * (1 - w) / (1 + w) := by
  subst ers
  grind

/-- Let w, taken real and positive here, be the ratio of the reflected tail to the main term at the trap. The drop of Y from wn(1 − w)/(1 + w) on the oxide side of the trap to −wn beyond it equals 2·wn/(1 + w). -/
theorem drop_of_log_derivative_across_trap (wn w : ℝ) (hwn : 0 < wn) (hw : 0 < w) :
    wn * (1 - w) / (1 + w) + wn = 2 * wn / (1 + w) := by
  field_simp
  ring

/-- Let e1 stand for the oxide attenuation factor exp(−2·ko·dd) and w, taken real and positive here, for the reflection amplitude at the silicon interface. The derivative of the nitride reflection amplitude (rs + w·e1)/(1 + rs·w·e1) with respect to e1 at e1 = 0 is (1 − rs²)·w. -/
theorem reflection_first_order_in_oxide_attenuation (wn wo w rs : ℝ) (hwn : 0 < wn) (hwo : 0 < wo) (hw : 0 < w)
    (hne : 1 + (wn - wo) / (wn + wo) * w * 0 ≠ 0) (ers : rs = (wn - wo) / (wn + wo)) :
    deriv (fun e1 ↦ ((wn - wo) / (wn + wo) + w * e1) / (1 + (wn - wo) / (wn + wo) * w * e1)) 0 = (1 - rs ^ 2) * w := by
  subst ers
  have hder : HasDerivAt (fun e1 ↦ ((wn - wo) / (wn + wo) + w * e1) / (1 + (wn - wo) / (wn + wo) * w * e1)) _ 0 :=
    (((hasDerivAt_id' _).const_mul w).const_add ((wn - wo) / (wn + wo))).fun_div (((hasDerivAt_id' _).const_mul ((wn - wo) / (wn + wo) * w)).const_add 1) (by positivity)
  rw [hder.deriv]
  ring

/-- The factor 1 − rs² of the nitride–oxide interface equals 4·wn·wo/(wn + wo)². -/
theorem one_sub_reflection_sq_in_velocities (wn wo rs : ℝ) (hwn : 0 < wn) (hwo : 0 < wo) (ers : rs = (wn - wo) / (wn + wo)) :
    1 - rs ^ 2 = 4 * wn * wo / (wn + wo) ^ 2 := by
  subst ers
  field_simp
  ring

/-- Let w be the binding energy of the isolated trap, pp the height of the oxide band edge above that of the nitride, and −w·y² the shifted trap level. The derivative of the tunnelling exponent 2·kn·y·xx + 2·ko·dd·√((pp + w·y²)/(pp + w)) with respect to y at y = 1 is 2·kn·xx + 2·ko·dd·w/(pp + w). -/
theorem tunnelling_exponent_derivative_in_level_shift (kn ko xx dd w pp : ℝ) (hkn : 0 < kn) (hko : 0 < ko) (hxx : 0 < xx) (hdd : 0 < dd)
    (hw : 0 < w) (hpp : 0 < pp) :
    deriv (fun y ↦ 2 * kn * y * xx + 2 * ko * dd * √((pp + w * y ^ 2) / (pp + w))) 1 = 2 * kn * xx + 2 * ko * dd * w / (pp + w) := by
  have hder : HasDerivAt (fun y ↦ 2 * kn * y * xx + 2 * ko * dd * √((pp + w * y ^ 2) / (pp + w))) _ 1 :=
    (((hasDerivAt_id' _).const_mul (2 * kn)).mul_const xx).fun_add (((((((hasDerivAt_id' _).fun_pow 2).const_mul w).const_add pp).div_const (pp + w)).sqrt (by positivity)).const_mul (2 * ko * dd))
  rw [hder.deriv]
  field_simp
  ring

/-- Here ta is the prefactor of the trap lifetime ta·exp(2·ko·dd + 2·kn·xx) and does not depend on dd. The depth of the tunnelling front, (ln(tt/ta) − 2·ko·dd)/(2·kn), has the derivative −ko/kn with respect to the oxide thickness dd. -/
theorem front_depth_derivative_in_oxide_thickness (kn ko dd tt ta : ℝ) (hkn : 0 < kn) (hko : 0 < ko) (hdd : 0 < dd) (htt : 0 < tt)
    (hta : 0 < ta) :
    deriv (fun dd ↦ (log (tt / ta) - 2 * ko * dd) / (2 * kn)) dd = (-ko) / kn := by
  have hder : HasDerivAt (fun dd ↦ (log (tt / ta) - 2 * ko * dd) / (2 * kn)) _ dd :=
    (((hasDerivAt_id' _).const_mul (2 * ko)).const_sub (log (tt / ta))).div_const (2 * kn)
  rw [hder.deriv]
  ring

end TunnellingOfATrappedElectronFrom
